import Mathlib

/-!
# Steady coverage and relaxation of a target sputtered in two reactive gases

A metal target is sputtered in two reactive gases at fixed pressures pᵢ and temperature T. Gas i forms compound i only on bare sites; ions remove it, exposing bare metal. The fractions θ₀ (bare), θ₁, θ₂ sum to 1 and obey n dθᵢ/dt = aᵢθ₀ − jYᵢθᵢ, with site density n, ion flux j, constant sputter yields Yᵢ and uptake coefficients aᵢ ∝ pᵢ/√T. With reduced pressures bᵢ = aᵢ/(jYᵢ), the steady coverages are θᵢ = bᵢ/(1+b₁+b₂). In time units n/(jY₁), deviations relax with matrix M = [[1+b₁, b₁], [rb₂, r(1+b₂)]], where r = Y₂/Y₁.

All variables are positive: u = b₁, v = b₂, w = r and x = b₁/(1+b₂), with two exceptions. For the ion-flux exponent, x = j, u = jb₁, v = jb₂. For the temperature exponent, x = T, u = b₁√T, v = b₂√T.
-/

open Real

namespace SteadyCoverageAndRelaxationOfA

/-- With b₁ = x(1+b₂), the steady coverage of compound 1 takes the single-gas form θ₁ = x/(1+x). -/
theorem first_coverage_follows_single_gas_curve (v x : ℝ) (hv : 0 < v) (hx : 0 < x) :
    x * (1 + v) / (1 + x * (1 + v) + v) = x / (1 + x) := by
  field_simp
  ring

/-- With b₁ = x(1+b₂), the steady coverage of compound 2 is b₂/(1+b₂), its value without gas 1, divided by 1+x. -/
theorem second_coverage_is_single_gas_value_over_one_add_x (v x : ℝ) (hv : 0 < v) (hx : 0 < x) :
    v / (1 + x * (1 + v) + v) = v / (1 + v) / (1 + x) := by
  field_simp
  ring

/-- At fixed b₂, the steady coverage of compound 1 has the local scaling exponent ∂ln θ₁/∂ln b₁ = 1 − θ₁. -/
theorem coverage_exponent_in_own_reduced_pressure (u v : ℝ) (hu : 0 < u) (hv : 0 < v) :
    u * deriv (fun u ↦ log (u / (1 + u + v))) u = 1 - u / (1 + u + v) := by
  have hder : HasDerivAt (fun u ↦ log (u / (1 + u + v))) _ u :=
    ((hasDerivAt_id' _).fun_div (((hasDerivAt_id' _).const_add 1).add_const v) (by positivity)).log (by positivity)
  rw [hder.deriv]
  field_simp

/-- At fixed b₂, the steady coverage of compound 2 has the local scaling exponent ∂ln θ₂/∂ln b₁ = −θ₁. -/
theorem coverage_exponent_in_other_reduced_pressure (u v : ℝ) (hu : 0 < u) (hv : 0 < v) :
    u * deriv (fun u ↦ log (v / (1 + u + v))) u = (-u) / (1 + u + v) := by
  have hder : HasDerivAt (fun u ↦ log (v / (1 + u + v))) _ u :=
    ((hasDerivAt_const _ v).fun_div (((hasDerivAt_id' _).const_add 1).add_const v) (by positivity)).log (by positivity)
  rw [hder.deriv]
  field_simp
  ring

/-- When both reduced pressures vary as 1/j, the steady coverage of compound 1 has the ion-flux exponent ∂ln θ₁/∂ln j = −1/(1+b₁+b₂), which is minus the bare fraction θ₀. -/
theorem coverage_exponent_in_ion_flux (u v x : ℝ) (hu : 0 < u) (hv : 0 < v) (hx : 0 < x) :
    x * deriv (fun x ↦ log (u / x / (1 + (u + v) / x))) x = (-1) / (1 + (u + v) / x) := by
  have hder : HasDerivAt (fun x ↦ log (u / x / (1 + (u + v) / x))) _ x :=
    (((hasDerivAt_const _ u).fun_div (hasDerivAt_id' _) (by positivity)).fun_div (((hasDerivAt_const _ (u + v)).fun_div (hasDerivAt_id' _) (by positivity)).const_add 1) (by positivity)).log (by positivity)
  rw [hder.deriv]
  field_simp
  ring

/-- When both reduced pressures vary as 1/√T, the steady coverage of compound 1 has the temperature exponent ∂ln θ₁/∂ln T = −1/(2(1+b₁+b₂)), which is −θ₀/2. -/
theorem coverage_exponent_in_temperature (u v x : ℝ) (hu : 0 < u) (hv : 0 < v) (hx : 0 < x) :
    x * deriv (fun x ↦ log (u / √x / (1 + (u + v) / √x))) x = (-1) / (2 * (1 + (u + v) / √x)) := by
  have hder : HasDerivAt (fun x ↦ log (u / √x / (1 + (u + v) / √x))) _ x :=
    (((hasDerivAt_const _ u).fun_div ((hasDerivAt_id' _).sqrt (by positivity)) (by positivity)).fun_div (((hasDerivAt_const _ (u + v)).fun_div ((hasDerivAt_id' _).sqrt (by positivity)) (by positivity)).const_add 1) (by positivity)).log (by positivity)
  rw [hder.deriv]
  grind

/-- The discriminant Σ² − 4D, formed from the trace Σ = 1+r+b₁+rb₂ and the determinant D = r(1+b₁+b₂) of the relaxation matrix M, equals [1+b₁−r(1+b₂)]² + 4rb₁b₂. -/
theorem relaxation_discriminant_eq_square_add_coupling (u v w : ℝ) (hu : 0 < u) (hv : 0 < v) (hw : 0 < w) :
    (1 + w + u + w * v) ^ 2 - 4 * w * (1 + u + v) = (1 + u - w * (1 + v)) ^ 2 + 4 * w * u * v := by
  ring

end SteadyCoverageAndRelaxationOfA
